import Mathlib

/-!
# Germanium in silicon: liquidus slope for a pure crystal and solute interaction terms

A silicon melt containing germanium is in equilibrium with a crystal at constant pressure. Both phases are ideal dilute solutions, and the molar latent heat L of silicon is independent of temperature. Here tm is the melting point of pure silicon, and th = R·tm/L, with R the gas constant.

If the crystal is treated as pure silicon, the liquidus temperature is tm/(1 − th·ln(1 − x)), where x is the germanium mole fraction in the melt. This treatment neglects the germanium that the crystal actually takes up.

An interaction between solute atoms adds w·x² to the molar Gibbs energy g of a phase, where w is the interaction coefficient and x is the germanium mole fraction in that phase. The chemical potentials are g − x·∂g/∂x for silicon and g + (1 − x)·∂g/∂x for germanium.
-/

open Real

namespace GermaniumInSiliconLiquidusSlopeFor

/-- The liquidus temperature tm/(1 − th·ln(1 − x)), obtained by treating the crystal as pure silicon, has derivative −th·tm with respect to x at x = 0. This equals −R·tm²/L. -/
theorem liquidus_initial_slope_assuming_pure_crystal (th tm : ℝ) (hth : 0 < th) (htm : 0 < tm) (hne : 1 - th * log (1 - 0) ≠ 0) :
    deriv (fun x ↦ tm / (1 - th * log (1 - x))) 0 = (-th) * tm := by
  have hder : HasDerivAt (fun x ↦ tm / (1 - th * log (1 - x))) _ 0 :=
    (hasDerivAt_const _ tm).fun_div (((((hasDerivAt_id' _).const_sub 1).log (by positivity)).const_mul th).const_sub 1) (by positivity)
  rw [hder.deriv]
  simp
  ring

/-- For positive x and w, the term w·x² in the molar Gibbs energy contributes −w·x² to the chemical potential of the host, silicon. -/
theorem interaction_contribution_to_silicon_potential (x w : ℝ) (hx : 0 < x) (hw : 0 < w) :
    w * x ^ 2 - x * deriv (fun x ↦ w * x ^ 2) x = (-w) * x ^ 2 := by
  have hder : HasDerivAt (fun x ↦ w * x ^ 2) _ x :=
    ((hasDerivAt_id' _).fun_pow 2).const_mul w
  rw [hder.deriv]
  ring

/-- For positive x and w, the term w·x² in the molar Gibbs energy contributes w·(2x − x²) to the chemical potential of the solute, germanium. -/
theorem interaction_contribution_to_germanium_potential (x w : ℝ) (hx : 0 < x) (hw : 0 < w) :
    w * x ^ 2 + (1 - x) * deriv (fun x ↦ w * x ^ 2) x = w * (2 * x - x ^ 2) := by
  have hder : HasDerivAt (fun x ↦ w * x ^ 2) _ x :=
    ((hasDerivAt_id' _).fun_pow 2).const_mul w
  rw [hder.deriv]
  ring

end GermaniumInSiliconLiquidusSlopeFor
